import Mathlib

/-!
# Energy parameter of a linearised radial function: the outer d wave and a two-level spectrum

In the linearised augmented-plane-wave method, radial functions are linearised about an energy parameter E. With constant prefactors, the band-energy error is proportional to the occupied charge's fourth moment about E, minimal when Δ³ + 3μ₂Δ = μ₃. Here Δ is E minus the centre of gravity; μ₂ and μ₃ are central moments.

In the first theorem, ap·x² + bp/x³ is the zero-kinetic-energy d wave outside the atomic sphere, x is radius divided by sphere radius, and Dout is the logarithmic derivative at x = 1.

The others concern two levels at −a and +b from their centre of gravity, with charge fractions b/(a+b) and a/(a+b). In the two moment theorems, ap = a and bp = b. In the two cube-root theorems, ap = ∛a, bp = ∛b, and dl = ap·bp·(bp−ap) is the displacement Δ. Throughout, ap and bp are positive.
-/

open Real

namespace EnergyParameterOfALinearisedRadial

/-- For the outer d wave ap·x² + bp/x³ with positive coefficients and logarithmic derivative Dout ≠ 2 at the sphere radius, the ratio ap/bp of the growing to the decaying coefficient is (Dout + 3)/(2 − Dout). -/
theorem d_wave_coefficient_ratio_from_log_derivative (ap bp Dout : ℝ) (hap : 0 < ap) (hbp : 0 < bp) (hne : 2 - Dout ≠ 0)
    (eDout : Dout = deriv (fun x ↦ ap * x ^ 2 + bp / x ^ 3) 1 / (ap + bp)) :
    (Dout + 3) / (2 - Dout) = ap / bp := by
  subst eDout
  have hder : HasDerivAt (fun x ↦ ap * x ^ 2 + bp / x ^ 3) _ 1 :=
    (((hasDerivAt_id' _).fun_pow 2).const_mul ap).fun_add ((hasDerivAt_const _ bp).fun_div ((hasDerivAt_id' _).fun_pow 3) (by positivity))
  rw [hder.deriv]
  grind

/-- Two levels at −ap and +bp with charge fractions bp/(ap + bp) and ap/(ap + bp) have the second central moment ap·bp. -/
theorem two_level_second_moment (ap bp : ℝ) (hap : 0 < ap) (hbp : 0 < bp) :
    (bp * ap ^ 2 + ap * bp ^ 2) / (ap + bp) = ap * bp := by
  field_simp

/-- Two levels at −ap and +bp with charge fractions bp/(ap + bp) and ap/(ap + bp) have the third central moment ap·bp·(bp − ap). -/
theorem two_level_third_moment (ap bp : ℝ) (hap : 0 < ap) (hbp : 0 < bp) :
    ((-bp) * ap ^ 3 + ap * bp ^ 3) / (ap + bp) = ap * bp * (bp - ap) := by
  field_simp
  ring

/-- The mean of the level positions −ap³ and +bp³, with weights bp and ap proportional to the cube roots of their charges, equals dl = ap·bp·(bp − ap). -/
theorem cube_root_weighted_mean_displacement (ap bp dl : ℝ) (hap : 0 < ap) (hbp : 0 < bp) (edl : dl = ap * bp * (bp - ap)) :
    ((-ap ^ 3) * bp + bp ^ 3 * ap) / (ap + bp) = dl := by
  subst edl
  field_simp
  ring

/-- The displacement dl = ap·bp·(bp − ap) satisfies dl³ + 3μ₂·dl = μ₃, where μ₂ = ap³·bp³ and μ₃ = ap³·bp³·(bp³ − ap³) are the central moments of the two levels at −ap³ and +bp³. -/
theorem cube_root_displacement_solves_cubic (ap bp dl : ℝ) (hap : 0 < ap) (hbp : 0 < bp) (edl : dl = ap * bp * (bp - ap)) :
    dl ^ 3 + 3 * ap ^ 3 * bp ^ 3 * dl = ap ^ 3 * bp ^ 3 * (bp ^ 3 - ap ^ 3) := by
  subst edl
  ring

end EnergyParameterOfALinearisedRadial
